import Mathlib

/-!
# Itinerant metamagnetism with Gaussian spin fluctuations

A magnet with moment M obeys H = aM + bM³ + cM⁵ at zero temperature, with b < 0 and c > 0. Isotropic Gaussian fluctuations of the local moment, with mean square ξ² independent of M, change this to H = AM + BM³ + cM⁵, where A = a + (5/3)bξ² + (35/9)cξ⁴ and B = b + (14/3)cξ². The free energy is F = AM²/2 + BM⁴/4 + cM⁶/6.

In the theorems, be is −b, ce is c, al is ac/b², and tt is ξ² divided by 3|b|/(14c), the value at which A is smallest. For B < 0, z is M² in units of |B|/c. At zero temperature, m is M in units of √(|b|/c), and sg is the sum, in the same unit, of the two moments that share the lowest F − HM at the transition field.
-/

open Real

namespace ItinerantMetamagnetismWithGaussianSpinFluctuations

/-- At ξ² = 3|b|/(14c), the linear coefficient A equals (b²/c)(ac/b² − 5/28). -/
theorem linear_coefficient_at_its_minimum (be ce al : ℝ) (hbe : 0 < be) (hce : 0 < ce) (hal : 0 < al) :
    al * be ^ 2 / ce - 5 / 3 * be * (3 * be / (14 * ce)) + 35 / 9 * ce * (3 * be / (14 * ce)) ^ 2 = be ^ 2 / ce * (al - 5 / 28) := by
  field_simp
  ring

/-- For Ac/B² = 3/16 and B < 0, the ratio F/M² in units of B²/c equals (z − 3/4)²/6. -/
theorem free_energy_over_moment_sq_at_three_sixteenths (z : ℝ) (hz : 0 < z) :
    3 / 32 - z / 4 + z ^ 2 / 6 = (z - 3 / 4) ^ 2 / 6 := by
  ring

/-- For Ac/B² = 9/20 and B < 0, the slope ∂H/∂M in units of B²/c equals 5(z − 3/10)². -/
theorem field_slope_at_nine_twentieths (z : ℝ) (hz : 0 < z) :
    9 / 20 - 3 * z + 5 * z ^ 2 = 5 * (z - 3 / 10) ^ 2 := by
  ring

/-- In terms of the reduced mean square fluctuation tt, the linear coefficient A equals (b²/c)(ac/b² − 5/28 + (5/28)(1 − tt)²). -/
theorem linear_coefficient_in_reduced_fluctuation (be ce al tt : ℝ) (hbe : 0 < be) (hce : 0 < ce) (hal : 0 < al) (htt : 0 < tt) :
    al * be ^ 2 / ce - 5 / 3 * be * (3 * be * tt / (14 * ce)) + 35 / 9 * ce * (3 * be * tt / (14 * ce)) ^ 2 = be ^ 2 / ce * (al - 5 / 28 + 5 / 28 * (1 - tt) ^ 2) := by
  field_simp
  ring

/-- In terms of the reduced mean square fluctuation tt, the cubic coefficient B of the equation of state equals −|b|(1 − tt). -/
theorem cubic_coefficient_in_reduced_fluctuation (be ce tt : ℝ) (hbe : 0 < be) (hce : 0 < ce) (htt : 0 < tt) :
    (-be) + 14 / 3 * ce * (3 * be * tt / (14 * ce)) = (-be) * (1 - tt) := by
  field_simp
  ring

/-- Let ac/b² = 5sg⁴/9 − sg²/2 + 1/4, and let the field be sg³(2sg²/3 − 1/2)/3 in units of |b|(|b|/c)^(3/2). Then the zero-temperature F − HM in units of |b|³/c², plus a constant independent of m, equals one sixth of the square of a quadratic in m times a second quadratic. -/
theorem free_energy_in_field_double_contact_factorization (m sg : ℝ) (hm : 0 < m) (hsg : 0 < sg) :
    (m ^ 2 - sg * m + 2 * sg ^ 2 / 3 - 1 / 2) ^ 2 * (m ^ 2 + 2 * sg * m + 5 * sg ^ 2 / 3 - 1 / 2) / 6 = m ^ 6 / 6 - m ^ 4 / 4 + (5 * sg ^ 4 / 9 - sg ^ 2 / 2 + 1 / 4) * m ^ 2 / 2 - sg ^ 3 * (2 * sg ^ 2 / 3 - 1 / 2) / 3 * m + (2 * sg ^ 2 / 3 - 1 / 2) ^ 2 * (5 * sg ^ 2 / 3 - 1 / 2) / 6 := by
  ring

end ItinerantMetamagnetismWithGaussianSpinFluctuations
